import Mathlib

/-!
# Double-gated JFET in the gradual-channel approximation: potential, transconductance and size of the dropped term

A uniform n-type JFET channel (donor density N, permittivity ε, length LL) lies between identical, connected p⁺ gates at transverse positions y = ±aa; x runs from source to drain. Premises: depletion approximation, gradual channel (∂²ψ/∂x² is dropped from Poisson's equation for the potential ψ), ohmic drift at constant mobility.

Here kk = qN/ε, with q the elementary charge; VP = kk·aa²/2 is the pinch-off voltage; U is built-in minus gate voltage; hh is each depletion layer's depth and w = hh/aa the depleted fraction. The neutral strip has potential V = VP·w²−U. With G₀ the undepleted channel's conductance, jj is the current divided by G₀·VP/3; it equals Fw = 1−3w²+2w³ at the source minus Fw at the drain. Further, wp = dw/dx (its formula is assumed), Vp1 = dV/dx, and etaw = (d²V/dx²)/kk is the dropped term's relative size in the strip.
-/

open Real

namespace DoubleGatedJfetInTheGradual

/-- The potential V − kk·(y − (aa − hh))²/2 in the upper depletion layer, with V = kk·hh²/2 − U, equals the gate potential −U plus kk·(hh·(aa − y) − (aa − y)²/2). -/
theorem depletion_potential_in_terms_of_distance_from_gate (y kk U aa hh : ℝ) (hy : 0 < y) (hkk : 0 < kk) (hU : 0 < U) (haa : 0 < aa) (hhh : 0 < hh) :
    kk * hh ^ 2 / 2 - U - kk * (y - (aa - hh)) ^ 2 / 2 = (-U) + kk * (hh * (aa - y) - (aa - y) ^ 2 / 2) := by
  ring

/-- The cubic Fw = 1 − 3w² + 2w³ of the current law factors as (1 − w)²(1 + 2w). -/
theorem current_law_cubic_factorization (w Fw : ℝ) (hw : 0 < w) (eFw : Fw = 1 - 3 * w ^ 2 + 2 * w ^ 3) :
    Fw = (1 - w) ^ 2 * (1 + 2 * w) := by
  subst eFw
  ring

/-- Minus the U-derivative of the saturation current divided by G₀, (VP/3)·(1 − 3U/VP + 2(U/VP)^(3/2)), is 1 − √(U/VP). This is the transconductance divided by G₀. -/
theorem normalized_saturation_transconductance (U VP : ℝ) (hU : 0 < U) (hVP : 0 < VP) :
    -deriv (fun U ↦ VP / 3 * (1 - 3 * U / VP + 2 * (√(U / VP)) ^ 3)) U = 1 - √(U / VP) := by
  have hder : HasDerivAt (fun U ↦ VP / 3 * (1 - 3 * U / VP + 2 * (√(U / VP)) ^ 3)) _ U :=
    (((((hasDerivAt_id' _).const_mul 3).div_const VP).const_sub 1).fun_add (((((hasDerivAt_id' _).div_const VP).sqrt (by positivity)).fun_pow 3).const_mul 2)).const_mul (VP / 3)
  rw [hder.deriv]
  field_simp
  ring

/-- Given dw/dx = jj/(6·LL·w·(1 − w)), the chain-rule expression (dV/dw)·(dw/dx) for the gradient of the channel potential V = VP·w² − U equals jj·VP/(3·LL·(1 − w)). -/
theorem channel_potential_gradient (U VP LL w jj Vp1 wp : ℝ) (hU : 0 < U) (hVP : 0 < VP) (hLL : 0 < LL) (hw : 0 < w)
    (hjj : 0 < jj) (hne : 3 * LL * (1 - w) ≠ 0) (hne1 : 6 * LL * w * (1 - w) ≠ 0)
    (eVp1 : Vp1 = jj * VP / (3 * LL * (1 - w))) (ewp : wp = jj / (6 * LL * w * (1 - w))) :
    deriv (fun w ↦ VP * w ^ 2 - U) w * wp = Vp1 := by
  subst ewp eVp1
  have hder : HasDerivAt (fun w ↦ VP * w ^ 2 - U) _ w :=
    (((hasDerivAt_id' _).fun_pow 2).const_mul VP).sub_const U
  rw [hder.deriv]
  field_simp
  ring

/-- The second derivative d²V/dx², formed by the chain rule from the formulas for dV/dx and dw/dx and divided by kk = 2·VP/aa², equals etaw = (aa/LL)²·jj²/(36·w·(1 − w)³). -/
theorem relative_size_of_dropped_term_in_neutral_strip (VP aa LL w jj etaw wp : ℝ) (hVP : 0 < VP) (haa : 0 < aa) (hLL : 0 < LL) (hw : 0 < w)
    (hjj : 0 < jj) (hne : 36 * w * (1 - w) ^ 3 ≠ 0) (hne1 : 6 * LL * w * (1 - w) ≠ 0)
    (hne2 : 3 * LL * (1 - w) ≠ 0)
    (eetaw : etaw = (aa / LL) ^ 2 * jj ^ 2 / (36 * w * (1 - w) ^ 3))
    (ewp : wp = jj / (6 * LL * w * (1 - w))) :
    deriv (fun w ↦ jj * VP / (3 * LL * (1 - w))) w * wp * aa ^ 2 / (2 * VP) = etaw := by
  subst ewp eetaw
  have hder : HasDerivAt (fun w ↦ jj * VP / (3 * LL * (1 - w))) _ w :=
    (hasDerivAt_const _ (jj * VP)).fun_div (((hasDerivAt_id' _).const_sub 1).const_mul (3 * LL)) hne2
  rw [hder.deriv]
  field_simp
  ring

/-- The product hh·d²hh/dx² = aa²·w·d²w/dx², with the second derivative formed by the chain rule from the formula for dw/dx, equals etaw·(2 − 1/w). -/
theorem depletion_depth_times_its_second_derivative (aa LL w jj etaw wp : ℝ) (haa : 0 < aa) (hLL : 0 < LL) (hw : 0 < w) (hjj : 0 < jj)
    (hne : 36 * w * (1 - w) ^ 3 ≠ 0) (hne1 : 6 * LL * w * (1 - w) ≠ 0)
    (eetaw : etaw = (aa / LL) ^ 2 * jj ^ 2 / (36 * w * (1 - w) ^ 3))
    (ewp : wp = jj / (6 * LL * w * (1 - w))) :
    aa ^ 2 * w * deriv (fun w ↦ jj / (6 * LL * w * (1 - w))) w * wp = etaw * (2 - 1 / w) := by
  subst ewp eetaw
  have hder : HasDerivAt (fun w ↦ jj / (6 * LL * w * (1 - w))) _ w :=
    (hasDerivAt_const _ jj).fun_div (((hasDerivAt_id' _).const_mul (6 * LL)).fun_mul ((hasDerivAt_id' _).const_sub 1)) hne1
  rw [hder.deriv]
  field_simp
  ring

/-- The factor w·(1 − w)³ in the denominator of etaw has derivative (1 − w)²(1 − 4w) with respect to the depleted fraction w. -/
theorem derivative_of_dropped_term_denominator_factor (w : ℝ) (hw : 0 < w) :
    deriv (fun w ↦ w * (1 - w) ^ 3) w = (1 - w) ^ 2 * (1 - 4 * w) := by
  have hder : HasDerivAt (fun w ↦ w * (1 - w) ^ 3) _ w :=
    (hasDerivAt_id' _).fun_mul (((hasDerivAt_id' _).const_sub 1).fun_pow 3)
  rw [hder.deriv]
  ring

end DoubleGatedJfetInTheGradual
